import Mathlib

/-!
# Efficiency and two-photon visibility of a phonon-coupled emitter behind a filter and in a cavity

A two-level emitter coupled to harmonic phonons emits one photon. Bq is the Debye–Waller factor B², the zero-phonon line's share of the emission; G is the radiative population decay rate, ga the pure dephasing rate, a the collected fraction, and Fq the sideband fraction a filter transmits. For decay slow on the phonon scale and a filter passing the zero-phonon line, we take as given the efficiency η = a·D and two-photon visibility I = G/(G+2ga)·(Bq/D)², where D = Bq+Fq(1−Bq). A narrow, weakly coupled resonant cavity with Purcell factor P, enhancing only the zero-phonon line, has efficiency P·Bq/(1+P·Bq).

Further, om is the transition's angular frequency, dd its dipole moment, hb the reduced Planck constant, e0 the vacuum permittivity, cs the vacuum speed of light, nr the refractive index, Vs the cavity's mode volume and Qs its quality factor.
-/

open Real

namespace EfficiencyAndTwoPhotonVisibilityOf

/-- Behind a filter, the squared efficiency times the visibility, η²·I, equals a²·Bq²·G/(G+2ga). This value does not contain the transmitted sideband fraction Fq. -/
theorem efficiency_sq_mul_visibility_independent_of_filter (a G ga Bq Fq : ℝ) (ha : 0 < a) (hG : 0 < G) (hga : 0 < ga) (hBq : 0 < Bq) (hFq : 0 < Fq)
    (hne : Bq + Fq * (1 - Bq) ≠ 0) :
    (a * (Bq + Fq * (1 - Bq))) ^ 2 * G / (G + 2 * ga) * (Bq / (Bq + Fq * (1 - Bq))) ^ 2 = a ^ 2 * Bq ^ 2 * G / (G + 2 * ga) := by
  field_simp

/-- At the Purcell factor P = 1/(1−Bq), the narrow-cavity efficiency P·Bq/(1+P·Bq) equals the Debye–Waller factor Bq. -/
theorem narrow_cavity_efficiency_eq_debye_waller_at_threshold (Bq : ℝ) (hBq : 0 < Bq) (hne : 1 + 1 / (1 - Bq) * Bq ≠ 0) (hne1 : 1 - Bq ≠ 0) :
    1 / (1 - Bq) * Bq / (1 + 1 / (1 - Bq) * Bq) = Bq := by
  field_simp
  ring

/-- With the squared coupling rate g² = om·dd²/(2·hb·e0·nr²·Vs), the cavity energy loss rate κ = om/Qs and the bulk decay rate Γ₀ = nr·om³·dd²/(3π·e0·hb·cs³), the Purcell factor 4g²/(κΓ₀) equals 3·Qs·(λ₀/nr)³/(4π²·Vs). Here λ₀ = 2π·cs/om is the vacuum wavelength. -/
theorem purcell_factor_from_quality_factor_and_mode_volume (om dd hb e0 nr Vs Qs cs : ℝ) (hom : 0 < om) (hdd : 0 < dd) (hhb : 0 < hb) (he0 : 0 < e0)
    (hnr : 0 < nr) (hVs : 0 < Vs) (hQs : 0 < Qs) (hcs : 0 < cs) :
    4 * (om * dd ^ 2 / (2 * hb * e0 * nr ^ 2 * Vs)) / (om / Qs) / (nr * om ^ 3 * dd ^ 2 / (3 * π * e0 * hb * cs ^ 3)) = 3 * Qs * (2 * π * cs / (om * nr)) ^ 3 / (4 * π ^ 2 * Vs) := by
  field_simp
  ring

end EfficiencyAndTwoPhotonVisibilityOf
